import Mathlib

/-!
# Gas temperature in a Roots pump pocket after backflow

A Roots stage carries an ideal gas with constant heat capacities in pockets of fixed volume Vp from inlet pressure P1 and temperature T1s to outlet pressure P2. When a pocket opens, gas at rest with temperature Tb flows back from the outlet side until the pocket pressure is P2. There is no leakage to the inlet and no heat exchange with the walls. Rs is the molar gas constant, gam the heat-capacity ratio c_p/c_v, and r the pressure ratio P2/P1. The pocket brings the amount P1·Vp/(Rs·T1s) from the inlet and receives the amount (P2 − P1)·Vp/(gam·Rs·Tb) by backflow. T2f is the outlet temperature in periodic operation with a well-mixed outlet space, from which the returning gas is taken. Pressures and temperatures are absolute.
-/

open Real

namespace GasTemperatureInARootsPump

/-- With the inlet amount and the backflow amount inserted, the ideal-gas temperature of the filled pocket equals (P2/P1)·T1s/(1 + (P2/P1 − 1)·T1s/(gam·Tb)). -/
theorem filled_pocket_temperature_from_gas_amounts (Vp P1 P2 T1s Tb Rs gam : ℝ) (hVp : 0 < Vp) (hP1 : 0 < P1) (hP2 : 0 < P2)
    (hT1s : 0 < T1s) (hTb : 0 < Tb) (hRs : 0 < Rs) (hgam : 0 < gam)
    (hne : Rs * (P1 * Vp / (Rs * T1s) + (P2 - P1) * Vp / (gam * Rs * Tb)) ≠ 0)
    (hne1 : 1 + (P2 / P1 - 1) * T1s / (gam * Tb) ≠ 0) :
    P2 * Vp / (Rs * (P1 * Vp / (Rs * T1s) + (P2 - P1) * Vp / (gam * Rs * Tb))) = P2 / P1 * T1s / (1 + (P2 / P1 - 1) * T1s / (gam * Tb)) := by
  field_simp

/-- If the returning gas has the outlet temperature T2f = T1s·(1 + ((gam − 1)/gam)·(r − 1)), the formula for the filled-pocket temperature gives T2f again. -/
theorem filled_pocket_temperature_eq_outlet_temperature (T1s gam r T2f : ℝ) (hT1s : 0 < T1s) (hgam : 0 < gam) (hr : 0 < r)
    (hne : 1 + (r - 1) * T1s / (gam * T2f) ≠ 0) (hne1 : gam * T2f ≠ 0)
    (eT2f : T2f = T1s * (1 + (gam - 1) / gam * (r - 1))) :
    r * T1s / (1 + (r - 1) * T1s / (gam * T2f)) = T2f := by
  subst eT2f
  grind

end GasTemperatureInARootsPump
